import Mathlib

/-!
# Decomposition of an electroless bath seeded with catalytic particles

A closed, well-mixed electroless bath loses dissolved metal solely to a fixed number of spherical seeds, which take up a constant js moles per area and time. Each gains a dense shell of thickness w. The starting radii have mean m1, mean square m2, root mean square b and standard deviation sg; y = w + m1 is the current mean radius, and am the mean of an exponential starting distribution. The mean deposit volume per seed is (4π/3)·P(w), where P(w) = w³ + 3·m1·w² + 3·m2·w. Point seeds exhaust the metal at time t = T; x is their radius divided by their final radius. In the deposition rate, cs is the initial concentration. In the steady diffusion field replacing mixing around an isolated sphere of radius r, cs is the far-field concentration, Ds the diffusion coefficient and rho the distance from the centre.
-/

open Real

namespace DecompositionOfAnElectrolessBathSeeded

/-- For point seeds, the metal deposited per liquid volume, cs·(t/T)³, has the time derivative 3·cs/T at the decomposition time T. This is three times the mean rate cs/T. -/
theorem final_deposition_rate_is_three_times_mean (T cs : ℝ) (hT : 0 < T) (hcs : 0 < cs) :
    deriv (fun t ↦ cs * (t / T) ^ 3) T = 3 * cs / T := by
  have hder : HasDerivAt (fun t ↦ cs * (t / T) ^ 3) _ T :=
    (((hasDerivAt_id' _).div_const T).fun_pow 3).const_mul cs
  rw [hder.deriv]
  field_simp
  ring

/-- With w = y − m1 and m2 = m1² + sg², the deposit polynomial P(w) equals y³ + 3·sg²·y − m1³ − 3·m1·sg², a cubic in the mean radius y with no quadratic term. -/
theorem deposit_polynomial_in_mean_radius (m1 sg y : ℝ) (hm1 : 0 < m1) (hsg : 0 < sg) (hy : 0 < y) :
    (y - m1) ^ 3 + 3 * m1 * (y - m1) ^ 2 + 3 * (m1 ^ 2 + sg ^ 2) * (y - m1) = y ^ 3 + 3 * sg ^ 2 * y - m1 ^ 3 - 3 * m1 * sg ^ 2 := by
  ring

/-- With m2 = b², the difference between (w + b)³ and the deposit polynomial P(w) is 3·(b − m1)·w² + b³. -/
theorem shifted_cube_minus_deposit_polynomial (w m1 b : ℝ) (hw : 0 < w) (hm1 : 0 < m1) (hb : 0 < b) :
    (w + b) ^ 3 - (w ^ 3 + 3 * m1 * w ^ 2 + 3 * b ^ 2 * w) = 3 * (b - m1) * w ^ 2 + b ^ 3 := by
  ring

/-- Point seeds with the weight 1 − m1²/m2 and seeds of starting radius m2/m1 with the weight m1²/m2 together give the deposit polynomial P(w) of a distribution with mean m1 and mean square m2. -/
theorem two_seed_sizes_reproduce_deposit_polynomial (w m1 m2 : ℝ) (hw : 0 < w) (hm1 : 0 < m1) (hm2 : 0 < m2) :
    (1 - m1 ^ 2 / m2) * w ^ 3 + m1 ^ 2 / m2 * ((m2 / m1 + w) ^ 3 - (m2 / m1) ^ 3) = w ^ 3 + 3 * m1 * w ^ 2 + 3 * m2 * w := by
  field_simp
  ring

/-- The gain in cubed radius, averaged over one point seed and one seed of starting radius 2·am, is w³ + 3·am·w² + 6·am²·w. This is P(w) with the moments m1 = am and m2 = 2·am² of the exponential distribution. -/
theorem two_spheres_give_exponential_deposit_polynomial (am w : ℝ) (ham : 0 < am) (hw : 0 < w) :
    (w ^ 3 + (w + 2 * am) ^ 3 - (2 * am) ^ 3) / 2 = w ^ 3 + 3 * am * w ^ 2 + 6 * am ^ 2 * w := by
  ring

/-- The difference between 3·(1 − x) and 1 − x³, the fraction of metal still dissolved in a bath with point seeds, factors as (1 − x)²·(2 + x). -/
theorem gap_between_linear_term_and_dissolved_fraction (x : ℝ) (hx : 0 < x) :
    3 * (1 - x) - (1 - x ^ 3) = (1 - x) ^ 2 * (2 + x) := by
  ring

/-- For the concentration field cs − js·r²/(Ds·rho), the inward flow given by Fick's law through a sphere of radius rho equals the particle's uptake 4π·r²·js, whatever the distance rho > 0. -/
theorem diffusive_inflow_equals_surface_uptake (cs r rho Ds js : ℝ) (hcs : 0 < cs) (hr : 0 < r) (hrho : 0 < rho) (hDs : 0 < Ds)
    (hjs : 0 < js) :
    4 * π * rho ^ 2 * Ds * deriv (fun rho ↦ cs - js * r ^ 2 / (Ds * rho)) rho = 4 * π * r ^ 2 * js := by
  have hder : HasDerivAt (fun rho ↦ cs - js * r ^ 2 / (Ds * rho)) _ rho :=
    ((hasDerivAt_const _ (js * r ^ 2)).fun_div ((hasDerivAt_id' _).const_mul Ds) (by positivity)).const_sub cs
  rw [hder.deriv]
  field_simp
  ring

end DecompositionOfAnElectrolessBathSeeded
